import Mathlib

/-!
# Silicon growth from dichlorosilane through a gas film

Silicon grows from SiH₂Cl₂ in H₂ by SiH₂Cl₂ → Si + 2 HCl, first order in SiH₂Cl₂, beneath a stagnant ideal-gas film at uniform temperature and pressure. H₂ has no net flux, and no HCl is present at the film's outer edge.

In the dilute law, hh is the mass-transfer coefficient, kk the surface rate constant and Ce the SiH₂Cl₂ number density at the outer edge. Within the film, x1 and x2 are the mole fractions of SiH₂Cl₂ and HCl, and J is the SiH₂Cl₂ flux towards the surface. D12, D13 and D23 are the binary diffusivities of SiH₂Cl₂–HCl, SiH₂Cl₂–H₂ and HCl–H₂; a = D13/D12 and b = D13/D23. The SiH₂Cl₂ mole fraction is xe at the outer edge and xs at the surface. In the last theorem the edge value is y, and c1·y is the first-order fractional reduction of the growth rate, with c1 constant.
-/

open Real

namespace SiliconGrowthFromDichlorosilaneThroughA

/-- For a surface concentration hh·Ce/(hh + kk), the precursor flux through the film equals Ce divided by the sum of the transport resistance 1/hh and the surface resistance 1/kk. -/
theorem film_flux_eq_series_resistance_form (hh kk Ce : ℝ) (hhh : 0 < hh) (hkk : 0 < kk) (hCe : 0 < Ce) :
    hh * (Ce - hh * Ce / (hh + kk)) = Ce / (1 / hh + 1 / kk) := by
  field_simp
  ring

/-- With fluxes J of SiH₂Cl₂, −2J of HCl and zero of H₂, the Stefan–Maxwell sum for SiH₂Cl₂ equals J/D13 times a bracket linear in the mole fractions x1 and x2. -/
theorem stefan_maxwell_sum_dichlorosilane (x1 x2 J D12 D13 : ℝ) (hx1 : 0 < x1) (hx2 : 0 < x2) (hJ : 0 < J) (hD12 : 0 < D12)
    (hD13 : 0 < D13) :
    (x2 * J - x1 * ((-2) * J)) / D12 + (1 - x1 - x2) * J / D13 = J / D13 * (1 + (2 * D13 / D12 - 1) * x1 + (D13 / D12 - 1) * x2) := by
  field_simp
  ring

/-- With the same fluxes, the Stefan–Maxwell sum for HCl equals J/D13 times another bracket linear in x1 and x2. -/
theorem stefan_maxwell_sum_hydrogen_chloride (x1 x2 J D12 D13 D23 : ℝ) (hx1 : 0 < x1) (hx2 : 0 < x2) (hJ : 0 < J) (hD12 : 0 < D12)
    (hD13 : 0 < D13) (hD23 : 0 < D23) :
    (x1 * ((-2) * J) - x2 * J) / D12 + (1 - x1 - x2) * ((-2) * J) / D23 = J / D13 * ((-2) * D13 / D23 + 2 * (D13 / D23 - D13 / D12) * x1 + (2 * D13 / D23 - D13 / D12) * x2) := by
  field_simp
  ring

/-- The first-order fractional correction to the transport resistance is the average of the edge and surface mole fractions of SiH₂Cl₂ plus a term with the factor a − 1. -/
theorem transport_resistance_correction_split (a b xe xs : ℝ) (ha : 0 < a) (hb : 0 < b) (hxe : 0 < xe) (hxs : 0 < xs) :
    (2 * a - 1) * (xe + xs) / 2 + (a - 1) * b * (xe - xs) = (xe + xs) / 2 + (a - 1) * (xe + xs + b * (xe - xs)) := by
  ring

/-- For a growth rate proportional to y(1 − c1·y), the apparent reaction order, y times the derivative of the logarithm of the rate with respect to y, is 1 − c1·y/(1 − c1·y), provided c1·y ≠ 1. -/
theorem apparent_reaction_order_of_corrected_growth (y c1 : ℝ) (hy : 0 < y) (hc1 : 0 < c1) (hne : 1 - c1 * y ≠ 0) :
    y * deriv (fun y ↦ log (y * (1 - c1 * y))) y = 1 - c1 * y / (1 - c1 * y) := by
  have hder : HasDerivAt (fun y ↦ log (y * (1 - c1 * y))) _ y :=
    ((hasDerivAt_id' _).fun_mul (((hasDerivAt_id' _).const_mul c1).const_sub 1)).log (by positivity)
  rw [hder.deriv]
  grind

end SiliconGrowthFromDichlorosilaneThroughA
